import Mathlib

/-!
# Sideband-asymmetry thermometry: sensitivity to ratio and detuning

A mechanical mode in an optical cavity scatters a weak coherent probe into an anti-Stokes and a Stokes sideband. The optical field is linearised about its mean, the mechanical line is narrow, and both sidebands are detected with the same efficiency. The mean phonon number with the probe on is nn, and r is the ratio of the anti-Stokes to the Stokes photon rate. With equal cavity weights, r = nn/(nn + 1), and the phonon number inferred from r is r/(1 − r).

The optical energy decay rate is kk, the mechanical angular frequency is ww, and dd is the probe's angular frequency minus that of the cavity. The cavity weights are 1/(kk²/4 + (dd + ww)²) for the anti-Stokes and 1/(kk²/4 + (dd − ww)²) for the Stokes sideband.
-/

open Real

namespace SidebandAsymmetryThermometrySensitivityToRatio

/-- The derivative of the inferred phonon number r/(1 − r) with respect to the sideband ratio r, taken at r = nn/(nn + 1), is (nn + 1)². -/
theorem deriv_inferred_phonon_number_wrt_sideband_ratio (nn : ℝ) (hnn : 0 < nn) (hne : 1 - nn / (nn + 1) ≠ 0) :
    deriv (fun r ↦ r / (1 - r)) (nn / (nn + 1)) = (nn + 1) ^ 2 := by
  have hder : HasDerivAt (fun r ↦ r / (1 - r)) _ (nn / (nn + 1)) :=
    (hasDerivAt_id' _).fun_div ((hasDerivAt_id' _).const_sub 1) (by positivity)
  rw [hder.deriv]
  field_simp
  ring

/-- The derivative with respect to the detuning dd of the logarithm of the anti-Stokes cavity weight divided by the Stokes cavity weight, taken at zero detuning, is −4·ww/(kk²/4 + ww²). -/
theorem deriv_log_cavity_weight_ratio_at_zero_detuning (kk ww : ℝ) (hkk : 0 < kk) (hww : 0 < ww) (hne : kk ^ 2 / 4 + (0 + ww) ^ 2 ≠ 0) :
    deriv (fun dd ↦ log ((kk ^ 2 / 4 + (dd - ww) ^ 2) / (kk ^ 2 / 4 + (dd + ww) ^ 2))) 0 = (-4) * ww / (kk ^ 2 / 4 + ww ^ 2) := by
  have hder : HasDerivAt (fun dd ↦ log ((kk ^ 2 / 4 + (dd - ww) ^ 2) / (kk ^ 2 / 4 + (dd + ww) ^ 2))) _ 0 :=
    (((((hasDerivAt_id' _).sub_const ww).fun_pow 2).const_add (kk ^ 2 / 4)).fun_div ((((hasDerivAt_id' _).add_const ww).fun_pow 2).const_add (kk ^ 2 / 4)) (by positivity)).log (by positivity)
  rw [hder.deriv]
  field_simp
  ring

end SidebandAsymmetryThermometrySensitivityToRatio
